import Mathlib

/-!
# Pressure-rise measurement of hydrogen outgassing when gauge and walls pump

Hydrogen is released at constant throughput Qsym (Gam molecules per second) into a well-mixed volume Vsym. Gauge and walls remove it permanently with constant total speed Ssym; tau0 = Vsym/Ssym. At time t after valve closure, pgen is the pressure (initially pst) and Nsym the number of gas molecules (for an empty start). Spsym is the external pump's speed before closure. The pressure-rise estimate of Qsym is Vsym·(pgen − pst)/t.

In a variant, each molecule has capture rates g (gauge) and a (wall), and leaves the wall at rate b. It is in the gas a time u after release with probability wsym·exp(−lamP·u) + (1 − wsym)·exp(−lamM·u). From an empty start, the nth pressure increment over equal intervals is Cp·rp^(n−1) + Cm·rm^(n−1), with amplitudes Cp, Cm and per-interval decay factors rp, rm belonging to the decay rates lamP, lamM.
-/

open Real

namespace PressureRiseMeasurementOfHydrogenOutgassing

/-- The number of gas molecules Nsym = Gam·tau0·(1 − exp(−t/tau0)) changes at the rate Gam − Nsym/tau0, release minus capture. -/
theorem molecule_number_satisfies_rate_equation (t tau0 Gam Nsym : ℝ) (ht : 0 < t) (htau0 : 0 < tau0) (hGam : 0 < Gam)
    (eNsym : Nsym = Gam * tau0 * (1 - exp ((-t) / tau0))) :
    deriv (fun t ↦ Gam * tau0 * (1 - exp ((-t) / tau0))) t = Gam - Nsym / tau0 := by
  subst eNsym
  have hder : HasDerivAt (fun t ↦ Gam * tau0 * (1 - exp ((-t) / tau0))) _ t :=
    (((hasDerivAt_id' _).fun_neg.div_const tau0).exp.const_sub 1).const_mul (Gam * tau0)
  rw [hder.deriv]
  field_simp
  ring

/-- For the pressure curve pgen = Qsym/Ssym − (Qsym/Ssym − pst)·exp(−Ssym·t/Vsym), the volume times the time derivative of the pressure equals the release Qsym minus the pumped throughput Ssym·pgen. -/
theorem pressure_satisfies_throughput_balance (t Qsym Ssym Vsym pst pgen : ℝ) (ht : 0 < t) (hQsym : 0 < Qsym) (hSsym : 0 < Ssym)
    (hVsym : 0 < Vsym) (hpst : 0 < pst)
    (epgen : pgen = Qsym / Ssym - (Qsym / Ssym - pst) * exp ((-Ssym) * t / Vsym)) :
    Vsym * deriv (fun t ↦ Qsym / Ssym - (Qsym / Ssym - pst) * exp ((-Ssym) * t / Vsym)) t = Qsym - Ssym * pgen := by
  subst epgen
  have hder : HasDerivAt (fun t ↦ Qsym / Ssym - (Qsym / Ssym - pst) * exp ((-Ssym) * t / Vsym)) _ t :=
    ((((hasDerivAt_id' _).const_mul (-Ssym)).div_const Vsym).exp.const_mul (Qsym / Ssym - pst)).const_sub (Qsym / Ssym)
  rw [hder.deriv]
  field_simp
  ring

/-- At t = 0 the pressure curve takes the value pst. -/
theorem pressure_curve_starts_at_initial_pressure (Qsym Ssym Vsym pst : ℝ) (hQsym : 0 < Qsym) (hSsym : 0 < Ssym) (hVsym : 0 < Vsym)
    (hpst : 0 < pst) :
    Qsym / Ssym - (Qsym / Ssym - pst) * exp ((-Ssym) * 0 / Vsym) = pst := by
  norm_num

/-- On this pressure curve, the pressure-rise estimate equals the initial net throughput Qsym − Ssym·pst times (1 − exp(−x))/x, where x = Ssym·t/Vsym. -/
theorem pressure_rise_estimate_from_finite_initial_pressure (t Qsym Ssym Vsym pst pgen : ℝ) (ht : 0 < t) (hQsym : 0 < Qsym) (hSsym : 0 < Ssym)
    (hVsym : 0 < Vsym) (hpst : 0 < pst)
    (epgen : pgen = Qsym / Ssym - (Qsym / Ssym - pst) * exp ((-Ssym) * t / Vsym)) :
    Vsym * (pgen - pst) / t = (Qsym - Ssym * pst) * (1 - exp ((-Ssym) * t / Vsym)) / (Ssym * t / Vsym) := by
  subst epgen
  field_simp
  ring

/-- If the pressure starts at Qsym/(Spsym + Ssym), its steady value with the external pump, the ratio of the estimate to the true release is Spsym/(Spsym + Ssym) times (1 − exp(−x))/x, where x = Ssym·t/Vsym. -/
theorem estimate_to_release_ratio_from_pumped_steady_state (t Qsym Ssym Vsym Spsym : ℝ) (ht : 0 < t) (hQsym : 0 < Qsym) (hSsym : 0 < Ssym)
    (hVsym : 0 < Vsym) (hSpsym : 0 < Spsym) :
    Vsym * (Qsym / Ssym - (Qsym / Ssym - Qsym / (Spsym + Ssym)) * exp ((-Ssym) * t / Vsym) - Qsym / (Spsym + Ssym)) / (t * Qsym) = Spsym / (Spsym + Ssym) * (1 - exp ((-Ssym) * t / Vsym)) / (Ssym * t / Vsym) := by
  field_simp
  ring

/-- The time derivative of tau0·(1 − exp(−t/tau0)), the time-integrated probability of being in the gas under permanent capture, is exp(−t/tau0). -/
theorem derivative_of_integrated_survival_is_exponential (t tau0 : ℝ) (ht : 0 < t) (htau0 : 0 < tau0) :
    deriv (fun t ↦ tau0 * (1 - exp ((-t) / tau0))) t = exp ((-t) / tau0) := by
  have hder : HasDerivAt (fun t ↦ tau0 * (1 - exp ((-t) / tau0))) _ t :=
    (((hasDerivAt_id' _).fun_neg.div_const tau0).exp.const_sub 1).const_mul tau0
  rw [hder.deriv]
  field_simp

/-- For the wall that returns hydrogen, take lamP and lamM as (a + g + b ± √((a + g − b)² + 4ab))/2 and the weight wsym = (lamP − b)/(lamP − lamM). The weighted sum of decay times wsym/lamP + (1 − wsym)/lamM then equals 1/g, the inverse of the gauge's capture rate. -/
theorem weighted_decay_times_sum_to_inverse_gauge_rate (a b g lamM lamP wsym : ℝ) (ha : 0 < a) (hb : 0 < b) (hg : 0 < g) (hne : lamP - lamM ≠ 0)
    (hne1 : lamP ≠ 0) (hne2 : lamM ≠ 0)
    (elamM : lamM = (a + g + b - √((a + g - b) ^ 2 + 4 * a * b)) / 2)
    (elamP : lamP = (a + g + b + √((a + g - b) ^ 2 + 4 * a * b)) / 2)
    (ewsym : wsym = (lamP - b) / (lamP - lamM)) :
    wsym / lamP + (1 - wsym) / lamM = 1 / g := by
  subst ewsym elamP elamM
  grind

/-- For pressure increments dₙ = Cp·rp^(n−1) + Cm·rm^(n−1), the combination d₁d₃ − d₂² equals Cp·Cm·(rp − rm)². -/
theorem two_exponential_increments_determinant_identity (Cp Cm rp rm : ℝ) (hCp : 0 < Cp) (hCm : 0 < Cm) (hrp : 0 < rp) (hrm : 0 < rm) :
    (Cp + Cm) * (Cp * rp ^ 2 + Cm * rm ^ 2) - (Cp * rp + Cm * rm) ^ 2 = Cp * Cm * (rp - rm) ^ 2 := by
  ring

end PressureRiseMeasurementOfHydrogenOutgassing
